import Mathlib

/-!
# Thermal electrons in a resist: grating contrast and quencher capture rate

Thermalised electrons in a resist diffuse isotropically until they are irreversibly captured by an acid generator or a quencher. Only captures at acid generators form the image. Trap densities are treated as constant, and electric fields and recombination with positive ions are neglected. The electron source is a sinusoidal grating of wavenumber q = 2π/p, where p is its period. Dd is the diffusion coefficient of the electrons; ka and kb are the capture rates per electron (inverse time) at acid generators and at quenchers.

In this model, the contrast of the image, meaning its modulation amplitude divided by its mean, is the contrast of the source times (ka + kb)/(ka + kb + Dd·q²). The modulation amplitude of the image is that of the source times ka/(ka + kb + Dd·q²). The theorems concern these two factors.
-/

open Real

namespace ThermalElectronsInAResistGrating

/-- The derivative of the contrast factor (ka + kb)/(ka + kb + Dd·q²) with respect to the quencher capture rate kb is Dd·q²/(ka + kb + Dd·q²)². -/
theorem deriv_contrast_factor_wrt_quencher_rate (q Dd ka kb : ℝ) (hq : 0 < q) (hDd : 0 < Dd) (hka : 0 < ka) (hkb : 0 < kb) :
    deriv (fun kb ↦ (ka + kb) / (ka + kb + Dd * q ^ 2)) kb = Dd * q ^ 2 / (ka + kb + Dd * q ^ 2) ^ 2 := by
  have hder : HasDerivAt (fun kb ↦ (ka + kb) / (ka + kb + Dd * q ^ 2)) _ kb :=
    ((hasDerivAt_id' _).const_add ka).fun_div (((hasDerivAt_id' _).const_add ka).add_const (Dd * q ^ 2)) (by positivity)
  rw [hder.deriv]
  ring

/-- The derivative of the amplitude factor ka/(ka + kb + Dd·q²) with respect to the quencher capture rate kb is −ka/(ka + kb + Dd·q²)². -/
theorem deriv_amplitude_factor_wrt_quencher_rate (q Dd ka kb : ℝ) (hq : 0 < q) (hDd : 0 < Dd) (hka : 0 < ka) (hkb : 0 < kb) :
    deriv (fun kb ↦ ka / (ka + kb + Dd * q ^ 2)) kb = (-ka) / (ka + kb + Dd * q ^ 2) ^ 2 := by
  have hder : HasDerivAt (fun kb ↦ ka / (ka + kb + Dd * q ^ 2)) _ kb :=
    (hasDerivAt_const _ ka).fun_div (((hasDerivAt_id' _).const_add ka).add_const (Dd * q ^ 2)) (by positivity)
  rw [hder.deriv]
  ring

end ThermalElectronsInAResistGrating
